import Mathlib

/-!
# Electrothermal feedback in the output conductance of a transistor

A transistor at constant gate voltage carries a drain current that heats its channel. In the first two theorems the current is gi·vv + aa·T, with channel temperature T = x0 + rr·vv·(current). Solving for the current gives (gi·vv + aa·x0)/(1 − aa·rr·vv).

Here vv is the drain voltage, gi the isothermal output conductance (∂current/∂vv at fixed T), aa the derivative of the current with respect to T at fixed vv, rr the thermal resistance and x0 the chuck temperature. The drain current is js or jj, g0s is the static output conductance, and bs is the derivative of the current with respect to chuck temperature at fixed vv. The loop gain is aa·rr·vv.

In the last theorem x0 is instead the static minus the isothermal conductance, taken positive, and one minus the loop gain is written (jj + vv·gi)/(jj + vv·(gi + x0)).
-/

open Real

namespace ElectrothermalFeedbackInTheOutputConductance

/-- For the linear current law with self-heating, the derivative of the drain current with respect to drain voltage at fixed chuck temperature is (gi + aa·rr·js)/(1 − aa·rr·vv). -/
theorem static_conductance_eq_deriv_current_voltage (gi vv rr x0 aa js : ℝ) (hgi : 0 < gi) (hvv : 0 < vv) (hrr : 0 < rr) (hx0 : 0 < x0)
    (hne : 1 - aa * rr * vv ≠ 0) (ejs : js = (gi * vv + aa * x0) / (1 - aa * rr * vv)) :
    deriv (fun vv ↦ (gi * vv + aa * x0) / (1 - aa * rr * vv)) vv = (gi + aa * rr * js) / (1 - aa * rr * vv) := by
  subst ejs
  have hder : HasDerivAt (fun vv ↦ (gi * vv + aa * x0) / (1 - aa * rr * vv)) _ vv :=
    (((hasDerivAt_id' _).const_mul gi).add_const (aa * x0)).fun_div (((hasDerivAt_id' _).const_mul (aa * rr)).const_sub 1) hne
  rw [hder.deriv]
  field_simp
  ring

/-- For the same current law, the derivative of the drain current with respect to chuck temperature at fixed drain voltage is aa divided by one minus the loop gain. -/
theorem deriv_current_chuck_temperature (gi vv rr x0 aa : ℝ) (hgi : 0 < gi) (hvv : 0 < vv) (hrr : 0 < rr) (hx0 : 0 < x0)
    (hne : 1 - aa * rr * vv ≠ 0) :
    deriv (fun x0 ↦ (gi * vv + aa * x0) / (1 - aa * rr * vv)) x0 = aa / (1 - aa * rr * vv) := by
  have hder : HasDerivAt (fun x0 ↦ (gi * vv + aa * x0) / (1 - aa * rr * vv)) _ x0 :=
    (((hasDerivAt_id' _).const_mul aa).const_add (gi * vv)).div_const (1 - aa * rr * vv)
  rw [hder.deriv]
  ring

/-- Given the feedback expressions for the static conductance and the chuck-temperature slope, the thermal resistance equals the static minus the isothermal conductance, divided by bs·(jj + vv·gi). -/
theorem thermal_resistance_from_conductances_and_slope (gi jj vv rr aa bs g0s : ℝ) (hgi : 0 < gi) (hjj : 0 < jj) (hvv : 0 < vv) (hrr : 0 < rr)
    (hne : 1 - aa * rr * vv ≠ 0) (hne1 : bs * (jj + vv * gi) ≠ 0)
    (ebs : bs = aa / (1 - aa * rr * vv))
    (eg0s : g0s = (gi + aa * rr * jj) / (1 - aa * rr * vv)) :
    (g0s - gi) / (bs * (jj + vv * gi)) = rr := by
  subst eg0s ebs
  grind

/-- At fixed drain voltage and fixed conductances, the derivative of the logarithm of one minus the loop gain with respect to drain current is the loop gain vv·x0/(jj + vv·(gi + x0)) divided by jj + vv·gi. -/
theorem deriv_log_one_sub_loop_gain_current (gi jj vv x0 : ℝ) (hgi : 0 < gi) (hjj : 0 < jj) (hvv : 0 < vv) (hx0 : 0 < x0) :
    deriv (fun jj ↦ log ((jj + vv * gi) / (jj + vv * (gi + x0)))) jj = vv * x0 / (jj + vv * (gi + x0)) / (jj + vv * gi) := by
  have hder : HasDerivAt (fun jj ↦ log ((jj + vv * gi) / (jj + vv * (gi + x0)))) _ jj :=
    (((hasDerivAt_id' _).add_const (vv * gi)).fun_div ((hasDerivAt_id' _).add_const (vv * (gi + x0))) (by positivity)).log (by positivity)
  rw [hder.deriv]
  field_simp
  ring

end ElectrothermalFeedbackInTheOutputConductance
